import Mathlib

/-!
# Emission spectrum of a V system with cross damping

An atom with two upper levels (angular frequencies w1, w2; decay rates G1, G2) above one lower level starts in level 1, with the field in vacuum. The premises are the electric-dipole and rotating-wave approximations, real transition dipoles and a flat mode continuum without level shifts.

p is the cosine of the angle between the dipoles, gam = p√(G1·G2)/2 the cross-damping coefficient, and Gp = G1+G2. nu is a field mode's angular frequency, w the emitted photon's; d1 = w−w1 and d2 = w−w2 are detunings.

The upper-level amplitudes obey dC/dt = −iMC, where M has diagonal entries w1−i·G1/2, w2−i·G2/2 and off-diagonal entries −i·gam. Q = det(w−M) has real part ReQ = d1·d2−(1−p²)·G1·G2/4 and imaginary part ImQ = (G1·d2+G2·d1)/2. The emission spectrum is Spec = (G1/2π)·(d2²+(1−p²)·G2²/4)/|Q|².
-/

open Real

namespace EmissionSpectrumOfAVSystem

/-- The factor 2π, the factor nu/2 from the couplings, the mode density nu²/(2π)³ and the angular factor 8π/3 multiply to nu³/(3π). This is the prefactor of the dipoles' scalar product in the decay-rate matrix, with ε₀, ħ and c left out. -/
theorem coupling_matrix_prefactor (nu : ℝ) (hnu : 0 < nu) :
    2 * π * (nu / 2) * nu ^ 2 / (2 * π) ^ 3 * (8 * π / 3) = nu ^ 3 / (3 * π) := by
  field_simp
  ring

/-- For p > 0, the two diagonal terms G1·(d2² + G2²/4) and G2·gam² and the cross term −2·G2·gam² add up to G1·(d2² + (1 − p²)·G2²/4), which is 2π|Q|² times the spectrum. -/
theorem diagonal_and_cross_terms_sum_to_spectrum_numerator (G1 G2 w w2 p d2 gam : ℝ) (hG1 : 0 < G1) (hG2 : 0 < G2) (hp : 0 < p) (ed2 : d2 = w - w2)
    (egam : gam = p * √(G1 * G2) / 2) :
    G1 * (d2 ^ 2 + G2 ^ 2 / 4) + G2 * gam ^ 2 - 2 * G2 * gam ^ 2 = G1 * (d2 ^ 2 + (1 - p ^ 2) * G2 ^ 2 / 4) := by
  subst egam ed2
  field_simp
  rw [Real.sq_sqrt (by positivity)]
  ring

/-- For parallel dipoles (p = 1), the spectrum formula gives zero at w = w2, provided Q is nonzero there. The equation is written as 1 + spectrum = 1. -/
theorem spectrum_vanishes_at_second_level_for_parallel_dipoles (G1 G2 w1 w2 : ℝ) (hG1 : 0 < G1) (hG2 : 0 < G2)
    (hne : ((w2 - w1) * (w2 - w2) - (1 - 1 ^ 2) * G1 * G2 / 4) ^ 2 + ((G1 * (w2 - w2) + G2 * (w2 - w1)) / 2) ^ 2 ≠ 0) :
    1 + G1 / (2 * π) * ((w2 - w2) ^ 2 + (1 - 1 ^ 2) * G2 ^ 2 / 4) / (((w2 - w1) * (w2 - w2) - (1 - 1 ^ 2) * G1 * G2 / 4) ^ 2 + ((G1 * (w2 - w2) + G2 * (w2 - w1)) / 2) ^ 2) = 1 := by
  ring

/-- For orthogonal dipoles (p = 0) and Q ≠ 0, the spectrum formula reduces to (G1/2π)/(d1² + G1²/4), a Lorentzian centred on w1 with full width G1. -/
theorem spectrum_is_lorentzian_for_orthogonal_dipoles (G1 G2 w w1 w2 d1 : ℝ) (hG1 : 0 < G1) (hG2 : 0 < G2)
    (hne : ((w - w1) * (w - w2) - (1 - 0 ^ 2) * G1 * G2 / 4) ^ 2 + ((G1 * (w - w2) + G2 * (w - w1)) / 2) ^ 2 ≠ 0)
    (hne1 : d1 ^ 2 + G1 ^ 2 / 4 ≠ 0) (ed1 : d1 = w - w1) :
    G1 / (2 * π) * ((w - w2) ^ 2 + (1 - 0 ^ 2) * G2 ^ 2 / 4) / (((w - w1) * (w - w2) - (1 - 0 ^ 2) * G1 * G2 / 4) ^ 2 + ((G1 * (w - w2) + G2 * (w - w1)) / 2) ^ 2) = G1 / (2 * π) / (d1 ^ 2 + G1 ^ 2 / 4) := by
  subst ed1
  grind

/-- For parallel dipoles (p = 1) and degenerate levels (w2 = w1), the spectrum formula reduces, wherever Q ≠ 0, to (G1/2π)/(d1² + Gp²/4), a Lorentzian centred on w1 with full width Gp = G1 + G2. -/
theorem spectrum_is_lorentzian_for_degenerate_levels_and_parallel_dipoles (G1 G2 w w1 Gp d1 : ℝ) (hG1 : 0 < G1) (hG2 : 0 < G2)
    (hne : ((w - w1) * (w - w1) - (1 - 1 ^ 2) * G1 * G2 / 4) ^ 2 + ((G1 * (w - w1) + G2 * (w - w1)) / 2) ^ 2 ≠ 0)
    (hne1 : d1 ^ 2 + Gp ^ 2 / 4 ≠ 0) (eGp : Gp = G1 + G2) (ed1 : d1 = w - w1) :
    G1 / (2 * π) * ((w - w1) ^ 2 + (1 - 1 ^ 2) * G2 ^ 2 / 4) / (((w - w1) * (w - w1) - (1 - 1 ^ 2) * G1 * G2 / 4) ^ 2 + ((G1 * (w - w1) + G2 * (w - w1)) / 2) ^ 2) = G1 / (2 * π) / (d1 ^ 2 + Gp ^ 2 / 4) := by
  subst ed1 eGp
  grind

/-- For p > 0 and Q ≠ 0, the spectral density on level 1, (d2·ImQ − G2·ReQ/2)/(π|Q|²), equals the emission spectrum Spec. This density is −1/π times the imaginary part of the resolvent element (d2 + i·G2/2)/Q, written out in real quantities. -/
theorem spectral_density_of_first_level_equals_spectrum (G1 G2 w w1 w2 p d1 d2 ImQ ReQ Spec : ℝ) (hG1 : 0 < G1) (hG2 : 0 < G2) (hp : 0 < p)
    (hne : ReQ ^ 2 + ImQ ^ 2 ≠ 0) (hne1 : π * (ReQ ^ 2 + ImQ ^ 2) ≠ 0) (ed1 : d1 = w - w1)
    (ed2 : d2 = w - w2) (eImQ : ImQ = (G1 * d2 + G2 * d1) / 2)
    (eReQ : ReQ = d1 * d2 - (1 - p ^ 2) * G1 * G2 / 4)
    (eSpec : Spec = G1 / (2 * π) * (d2 ^ 2 + (1 - p ^ 2) * G2 ^ 2 / 4) / (ReQ ^ 2 + ImQ ^ 2)) :
    (d2 * ImQ - G2 * ReQ / 2) / (π * (ReQ ^ 2 + ImQ ^ 2)) = Spec := by
  subst eSpec eReQ eImQ ed2 ed1
  field_simp
  ring

end EmissionSpectrumOfAVSystem
